import Mathlib

/-!
# Isosteric heat of a repulsive adsorbed layer beyond random mixing

Molecules such as NH₃ adsorb from an ideal gas at pressure p on a lattice of equivalent sites, each empty or singly occupied. Here th is the coverage (occupied fraction of sites), tau is kT as an energy, w1 > 0 is the repulsion energy of two molecules on neighbouring sites, independent of temperature, and zc is the number of nearest neighbours per site. For a chain of sites (two neighbours each), fr is the lateral free energy per site to second order in w1.

K(T) collects the single-molecule terms of gas and site. The lateral part of the isosteric heat, q(th) − q(0), is tau² times the derivative of ln(Kp) with respect to tau at fixed coverage. The expansions of ln(Kp), to second order in w1 or to first order in th beyond ln th, and of fr are premises.
-/

open Real

namespace IsostericHeatOfARepulsiveAdsorbed

/-- For ln(Kp) to second order in the pair energy, the lateral part of the isosteric heat is the linear random-mixing term −zwθ plus the correction (zw²/kT) θ(1 − θ)(1 − 2θ). -/
theorem lateral_isosteric_heat_second_order (th tau w1 zc : ℝ) (hth : 0 < th) (htau : 0 < tau) (hw1 : 0 < w1) (hzc : 0 < zc)
    (hne : 1 - th ≠ 0) :
    tau ^ 2 * deriv (fun tau ↦ log (th / (1 - th)) + zc * w1 * th / tau - zc * w1 ^ 2 / (2 * tau ^ 2) * th * (1 - th) * (1 - 2 * th)) tau = (-zc) * w1 * th + zc * w1 ^ 2 / tau * th * (1 - th) * (1 - 2 * th) := by
  have hder : HasDerivAt (fun tau ↦ log (th / (1 - th)) + zc * w1 * th / tau - zc * w1 ^ 2 / (2 * tau ^ 2) * th * (1 - th) * (1 - 2 * th)) _ tau :=
    (((hasDerivAt_const _ (zc * w1 * th)).fun_div (hasDerivAt_id' _) (by positivity)).const_add (log (th / (1 - th)))).fun_sub (((((hasDerivAt_const _ (zc * w1 ^ 2)).fun_div (((hasDerivAt_id' _).fun_pow 2).const_mul 2) (by positivity)).mul_const th).mul_const (1 - th)).mul_const (1 - 2 * th))
  rw [hder.deriv]
  field_simp
  ring

/-- The derivative of the second-order lateral isosteric heat with respect to coverage is −zw[1 − (w/kT)(1 − 6θ + 6θ²)]. -/
theorem isosteric_heat_slope_second_order (th tau w1 zc : ℝ) (hth : 0 < th) (htau : 0 < tau) (hw1 : 0 < w1) (hzc : 0 < zc) :
    deriv (fun th ↦ (-zc) * w1 * th + zc * w1 ^ 2 / tau * th * (1 - th) * (1 - 2 * th)) th = (-zc) * w1 * (1 - w1 / tau * (1 - 6 * th + 6 * th ^ 2)) := by
  have hder : HasDerivAt (fun th ↦ (-zc) * w1 * th + zc * w1 ^ 2 / tau * th * (1 - th) * (1 - 2 * th)) _ th :=
    ((hasDerivAt_id' _).const_mul ((-zc) * w1)).fun_add ((((hasDerivAt_id' _).const_mul (zc * w1 ^ 2 / tau)).fun_mul ((hasDerivAt_id' _).const_sub 1)).fun_mul (((hasDerivAt_id' _).const_mul 2).const_sub 1))
  rw [hder.deriv]
  ring

/-- For a chain of sites, U = F − T ∂F/∂T applied to the second-order lateral free energy per site gives the lateral energy per site. It equals w times θ² − (w/kT) θ²(1 − θ)², the probability to first order in w that two neighbouring sites are both occupied. -/
theorem chain_lateral_energy_from_free_energy (th tau w1 fr : ℝ) (hth : 0 < th) (htau : 0 < tau) (hw1 : 0 < w1)
    (efr : fr = w1 * th ^ 2 - w1 ^ 2 / (2 * tau) * th ^ 2 * (1 - th) ^ 2) :
    fr - tau * deriv (fun tau ↦ w1 * th ^ 2 - w1 ^ 2 / (2 * tau) * th ^ 2 * (1 - th) ^ 2) tau = w1 * (th ^ 2 - w1 / tau * th ^ 2 * (1 - th) ^ 2) := by
  subst efr
  have hder : HasDerivAt (fun tau ↦ w1 * th ^ 2 - w1 ^ 2 / (2 * tau) * th ^ 2 * (1 - th) ^ 2) _ tau :=
    ((((hasDerivAt_const _ (w1 ^ 2)).fun_div ((hasDerivAt_id' _).const_mul 2) (by positivity)).mul_const (th ^ 2)).mul_const ((1 - th) ^ 2)).const_sub (w1 * th ^ 2)
  rw [hder.deriv]
  field_simp
  ring

/-- For the low-coverage form ln(Kp) = ln θ + θ[1 − z(exp(−w/kT) − 1)], the lateral part of the isosteric heat is −zw exp(−w/kT) θ. -/
theorem lateral_isosteric_heat_low_coverage (th tau w1 zc : ℝ) (hth : 0 < th) (htau : 0 < tau) (hw1 : 0 < w1) (hzc : 0 < zc) :
    tau ^ 2 * deriv (fun tau ↦ log th + th * (1 - zc * (exp ((-w1) / tau) - 1))) tau = (-zc) * w1 * exp ((-w1) / tau) * th := by
  have hder : HasDerivAt (fun tau ↦ log th + th * (1 - zc * (exp ((-w1) / tau) - 1))) _ tau :=
    ((((((hasDerivAt_const _ (-w1)).fun_div (hasDerivAt_id' _) (by positivity)).exp.sub_const 1).const_mul zc).const_sub 1).const_mul th).const_add (log th)
  rw [hder.deriv]
  field_simp
  ring

end IsostericHeatOfARepulsiveAdsorbed
